import Mathlib

/-!
# Gate voltage and full-depletion threshold of a single-gated n-type film

A uniform n-type film has thickness ts, ionised donor density Ns, absolute permittivity es and zero field at its back surface. It is gated through an oxide of capacitance per unit area Cs; qs is the elementary charge. Vg is the gate voltage, Pm and Ps are the work functions (energies) of gate and neutral film, and phs is the potential at the oxide–film interface, zero for neutral film. Without interface dipoles, the vacuum level at the gate minus that at the film surface is −qs times the oxide voltage.

In the depletion approximation, depleting a width w requires a gate voltage qs·Ns·w·(1/Cs + w/(2·es)) below flat band. The threshold V_T corresponds to w = ts. With nsh electrons per unit area remaining, w = ts − nsh/Ns. These relations are premises; the theorems are algebraic identities between the resulting expressions.
-/

open Real

namespace GateVoltageAndFullDepletionThreshold

/-- Measured from the film's Fermi level, the vacuum level at the gate, Pm − qs·Vg, minus that at the film surface, Ps − qs·phs, equals −qs times the voltage Vg − (Pm − Ps)/qs − phs. -/
theorem vacuum_level_difference_across_oxide (qs Vg Pm Ps phs : ℝ) (hqs : 0 < qs) :
    Pm - qs * Vg - (Ps - qs * phs) = (-qs) * (Vg - (Pm - Ps) / qs - phs) := by
  field_simp
  ring

/-- At the film thickness ts = 2·es/Cs, the quadratic term qs·Ns·ts²/(2·es) of the threshold shift below flat band equals the linear term qs·Ns·ts/Cs. -/
theorem threshold_terms_equal_at_crossover_thickness (Ns es Cs qs : ℝ) (hNs : 0 < Ns) (hes : 0 < es) (hCs : 0 < Cs) (hqs : 0 < qs) :
    qs * Ns * (2 * es / Cs) ^ 2 / (2 * es) = qs * Ns * (2 * es / Cs) / Cs := by
  field_simp

/-- In the depletion approximation, the voltage shift below flat band for full depletion minus that for the depletion width ts − nsh/Ns, which is Vg − V_T, equals qs·nsh·(1/Cs + ts/es) − qs·nsh²/(2·es·Ns). -/
theorem gate_voltage_above_threshold_in_terms_of_sheet_density (ts Ns es Cs qs nsh : ℝ) (hts : 0 < ts) (hNs : 0 < Ns) (hes : 0 < es) (hCs : 0 < Cs)
    (hqs : 0 < qs) (hnsh : 0 < nsh) :
    qs * Ns * ts * (1 / Cs + ts / (2 * es)) - qs * Ns * (ts - nsh / Ns) * (1 / Cs + (ts - nsh / Ns) / (2 * es)) = qs * nsh * (1 / Cs + ts / es) - qs * nsh ^ 2 / (2 * es * Ns) := by
  field_simp
  ring

end GateVoltageAndFullDepletionThreshold
